import Mathlib

/-!
# Fowler–Nordheim charge balance of a plasma-charged polysilicon gate

A plasma charges a polysilicon gate positively with a constant net current density J, taken per oxide area. The charge leaves only by tunnelling through a uniform, charge-free oxide, with current density av·x²·exp(−bv/x). Here x is the magnitude of the oxide field, and av and bv are the positive constants of the tunnelling law.

In the steady state the tunnelling current density equals J. With the dimensionless variable bv/(2x), this balance takes the form w·exp(w) = z, where w = bv/(2x) and z = (bv/2)·√(av/J). Its logarithm is w + ln w = ln z. In the Newton step for this equation, u is the current estimate of w, and Lz is ln z, taken as positive.
-/

open Real

namespace FowlerNordheimChargeBalanceOfA

/-- The derivative of the tunnelling current density av·x²·exp(−bv/x) with respect to the oxide field x is av·(2x + bv)·exp(−bv/x), for positive x. -/
theorem deriv_tunnelling_current_density_wrt_field (av bv x : ℝ) (hav : 0 < av) (hbv : 0 < bv) (hx : 0 < x) :
    deriv (fun x ↦ av * x ^ 2 * exp ((-bv) / x)) x = av * (2 * x + bv) * exp ((-bv) / x) := by
  have hder : HasDerivAt (fun x ↦ av * x ^ 2 * exp ((-bv) / x)) _ x :=
    (((hasDerivAt_id' _).fun_pow 2).const_mul av).fun_mul ((hasDerivAt_const _ (-bv)).fun_div (hasDerivAt_id' _) (by positivity)).exp
  rw [hder.deriv]
  field_simp
  ring

/-- One Newton step from a positive estimate u for the equation w + ln w = Lz gives the new estimate u·(1 + Lz − ln u)/(1 + u). -/
theorem newton_step_for_log_charge_balance (u Lz : ℝ) (hu : 0 < u) (hLz : 0 < Lz) (hne : deriv (fun u ↦ u + log u) u ≠ 0) :
    u - (u + log u - Lz) / deriv (fun u ↦ u + log u) u = u * (1 + Lz - log u) / (1 + u) := by
  have hder : HasDerivAt (fun u ↦ u + log u) _ u :=
    (hasDerivAt_id' _).fun_add ((hasDerivAt_id' _).log (by positivity))
  rw [hder.deriv]
  field_simp
  ring

end FowlerNordheimChargeBalanceOfA
